import Mathlib

/-!
# Charge pumping: emission from a single interface trap level

In charge pumping, interface traps capture electrons at high gate voltage and holes at low gate voltage. In between they only emit: holes on the rising edge, and electrons on the falling edge, at rate en for a time te proportional to the fall time. The probed energy is Ee = Ei − kT·ln(κ·te), with intrinsic level Ei, thermal energy kT, and κ the product of thermal velocity, electron capture cross-section and intrinsic carrier density.

In the electron balance, a is the fraction of traps keeping their electron during the falling edge, and b the fraction keeping their hole during the rising edge. In the surviving fraction exp(−a·x), a = en and x = te. In the line shape x·exp(−x), proportional to one level's apparent trap density, x = en·te. In the probed energy, w = kT, a = κ and x = te.
-/

open Real

namespace ChargePumpingEmissionFromASingle

/-- Per trap and cycle, the net number of electrons leaving the conduction band, b − (1 − a), equals the net number entering the valence band, a − (1 − b). -/
theorem electron_balance_per_cycle (a b : ℝ) (ha : 0 < a) (hb : 0 < b) :
    b - (1 - a) = a - (1 - b) := by
  ring

/-- The fraction exp(−en·te) of traps that keep their electron has the derivative −en·te·exp(−en·te) with respect to ln(te), written as te times the derivative with respect to te. -/
theorem surviving_fraction_deriv_wrt_log_time (x a : ℝ) (hx : 0 < x) (ha : 0 < a) :
    x * deriv (fun x ↦ exp ((-a) * x)) x = (-a) * x * exp ((-a) * x) := by
  have hder : HasDerivAt (fun x ↦ exp ((-a) * x)) _ x :=
    ((hasDerivAt_id' _).const_mul (-a)).exp
  rw [hder.deriv]
  ring

/-- For x = en·te > 0, the derivative of the single-level line shape x·exp(−x) with respect to ln(x) is x·(1 − x)·exp(−x). -/
theorem line_shape_deriv_wrt_log_x (x : ℝ) (hx : 0 < x) :
    x * deriv (fun x ↦ x * exp (-x)) x = x * (1 - x) * exp (-x) := by
  have hder : HasDerivAt (fun x ↦ x * exp (-x)) _ x :=
    (hasDerivAt_id' _).fun_mul (hasDerivAt_id' _).fun_neg.exp
  rw [hder.deriv]
  ring

/-- The probed energy measured from the intrinsic level, Ee − Ei = −kT·ln(κ·te), has the derivative −kT with respect to ln(te). -/
theorem probed_energy_deriv_wrt_log_time (x a w : ℝ) (hx : 0 < x) (ha : 0 < a) (hw : 0 < w) :
    x * deriv (fun x ↦ (-w) * log (a * x)) x = -w := by
  have hder : HasDerivAt (fun x ↦ (-w) * log (a * x)) _ x :=
    (((hasDerivAt_id' _).const_mul a).log (by positivity)).const_mul (-w)
  rw [hder.deriv]
  field_simp

end ChargePumpingEmissionFromASingle
